import Mathlib

/-!
# Critical HCl addition for silicon growth from dichlorosilane with several silicon carriers

Dichlorosilane (feed pressure A) and HCl flow in excess hydrogen over silicon. The ideal gas leaves in equilibrium with the solid and contains H₂, HCl and the carriers SiCl₂, SiH₂Cl₂, SiHCl₃ and SiCl₄. Their amounts, expressed as pressures, are Nd, N2, N3 and N4, respectively. At the stop point, where growth turns into etching, these sum to the dichlorosilane fed. B is the equilibrium HCl in the first theorem and the fed HCl in the second and third.

PH is the hydrogen feed pressure, also used in the mass-action laws p(SiCl₂) = kd·p²/PH and p(SiHCl₃) = k3·p³/PH, where p is the equilibrium HCl pressure and kd, k3 are equilibrium constants. If SiCl₂ carried all gaseous silicon, growth would stop at the HCl addition b₀ = √(A·PH/kd). Finally, X = p/b₀ and rho = A/b₀. All variables are positive.
-/

open Real

namespace CriticalHclAdditionForSiliconGrowth

/-- In a gas with HCl amount B and the four carriers, the chlorine content minus twice the silicon content equals B + N3 + 2·N4. -/
theorem chlorine_minus_twice_silicon_in_gas (B Nd N2 N3 N4 : ℝ) (hB : 0 < B) (hNd : 0 < Nd) (hN2 : 0 < N2) (hN3 : 0 < N3)
    (hN4 : 0 < N4) :
    B + 2 * Nd + 2 * N2 + 3 * N3 + 4 * N4 - 2 * (Nd + N2 + N3 + N4) = B + N3 + 2 * N4 := by
  ring

/-- At the stop point, take the hydrogen atoms fed as H₂, HCl and dichlorosilane and subtract those in the remaining HCl, B − N3 − 2·N4, and in SiH₂Cl₂ and SiHCl₃. Half of the difference, the amount of H₂ leaving, equals PH + Nd + N3 + 2·N4. -/
theorem hydrogen_balance_at_stop_point (B PH Nd N2 N3 N4 : ℝ) (hB : 0 < B) (hPH : 0 < PH) (hNd : 0 < Nd) (hN2 : 0 < N2)
    (hN3 : 0 < N3) (hN4 : 0 < N4) :
    (2 * PH + 2 * (Nd + N2 + N3 + N4) + B - (B - N3 - 2 * N4) - 2 * N2 - N3) / 2 = PH + Nd + N3 + 2 * N4 := by
  ring

/-- The amounts of H₂ and HCl leaving at the stop point, PH + Nd + N3 + 2·N4 and B − N3 − 2·N4, together exceed the fed amount PH + B by exactly the SiCl₂ amount Nd. -/
theorem gain_in_h2_plus_hcl_equals_sicl2_amount (B PH Nd N3 N4 : ℝ) (hB : 0 < B) (hPH : 0 < PH) (hNd : 0 < Nd) (hN3 : 0 < N3)
    (hN4 : 0 < N4) :
    PH + Nd + N3 + 2 * N4 + (B - N3 - 2 * N4) - (PH + B) = Nd := by
  ring

/-- At the HCl pressure X·b₀, the mass-action pressure of SiHCl₃ equals A·ε₃·X³, where ε₃ = k3·b₀/kd. -/
theorem trichlorosilane_pressure_in_scaled_form (A PH kd k3 X : ℝ) (hA : 0 < A) (hPH : 0 < PH) (hkd : 0 < kd) (hk3 : 0 < k3) (hX : 0 < X) :
    k3 * (X * √(A * PH / kd)) ^ 3 / PH = A * (k3 * √(A * PH / kd) / kd) * X ^ 3 := by
  grind

/-- The expression X − 1 + 2·rho·(1 − X²), which serves as an upper bound on the relative deviation of the critical HCl addition from b₀, factors as −(1 − X)·(1 − 2·rho·(1 + X)). -/
theorem factorization_of_correction_bound_expression (X rho : ℝ) (hX : 0 < X) (hrho : 0 < rho) :
    X - 1 + 2 * rho * (1 - X ^ 2) = (-(1 - X)) * (1 - 2 * rho * (1 + X)) := by
  ring

end CriticalHclAdditionForSiliconGrowth
